import Mathlib

/-!
# Optimum conversion in the iodine transport of a monosulfide

Pure solid MS reacts with ideal gases: MS + I₂ ⇌ MI₂ + ½ S₂. Pressures are in bar. P = p(I₂) + p(MI₂) is fixed, and x = p(MI₂)/P is the conversion, physically between 0 and 1. The gas is stoichiometric, p(S₂) = Px/2, so the equilibrium constant is K = √(P/2)·x^(3/2)/(1 − x).

The optimum conversion maximises the response dx/d ln K, written rx, or equivalently minimises its reciprocal cx = d ln K/dx. The optimum is xs = 3 − √6, with response rs = 10 − 4√6.

If the reaction instead releases nu moles of a second gas per mole of MI₂, then d ln K/dx = (1 + nu)/x + 1/(1 − x), and xn denotes the optimum conversion. The simpler reaction A(s) + B(g) ⇌ C(g) has K = x/(1 − x), with x the conversion of B to C.
-/

open Real

namespace OptimumConversionInTheIodineTransport

/-- For the simpler reaction with K = x/(1 − x), the reciprocal of d ln K/dx equals x(1 − x). -/
theorem simple_reaction_response (x : ℝ) (hx : 0 < x) (hne : deriv (fun x ↦ log (x / (1 - x))) x ≠ 0) (hne1 : 1 - x ≠ 0) :
    1 / deriv (fun x ↦ log (x / (1 - x))) x = x * (1 - x) := by
  have hder : HasDerivAt (fun x ↦ log (x / (1 - x))) _ x :=
    ((hasDerivAt_id' _).fun_div ((hasDerivAt_id' _).const_sub 1) hne1).log (by positivity)
  rw [hder.deriv]
  field_simp
  ring

/-- For the sulfide, with K = √(P/2)·x^(3/2)/(1 − x) at fixed P, the derivative d ln K/dx equals 3/(2x) + 1/(1 − x). -/
theorem sulfide_log_equilibrium_constant_derivative (x P cx : ℝ) (hx : 0 < x) (hP : 0 < P) (hne : 1 - x ≠ 0)
    (ecx : cx = 3 / (2 * x) + 1 / (1 - x)) :
    deriv (fun x ↦ log (√(P / 2) * (√x) ^ 3 / (1 - x))) x = cx := by
  subst ecx
  have hder : HasDerivAt (fun x ↦ log (√(P / 2) * (√x) ^ 3 / (1 - x))) _ x :=
    (((((hasDerivAt_id' _).sqrt (by positivity)).fun_pow 3).const_mul (√(P / 2))).fun_div ((hasDerivAt_id' _).const_sub 1) hne).log (by positivity)
  rw [hder.deriv]
  grind

/-- Dividing x(1 − x) by the factor 1 + (1 − x)/2 gives the sulfide response rx = 2x(1 − x)/(3 − x). -/
theorem sulfide_response_closed_form (x rx : ℝ) (hx : 0 < x) (hne : 3 - x ≠ 0) (hne1 : 1 + (1 - x) / 2 ≠ 0)
    (erx : rx = 2 * x * (1 - x) / (3 - x)) :
    x * (1 - x) / (1 + (1 - x) / 2) = rx := by
  subst erx
  grind

/-- For nu > 0, the conversion xn = √(1 + nu)/(1 + √(1 + nu)) satisfies (1 + nu)/xn² = 1/(1 − xn)², the condition for d ln K/dx to be stationary in x. -/
theorem general_optimum_satisfies_stationarity_condition (nu xn : ℝ) (hnu : 0 < nu) (hne : (1 - xn) ^ 2 ≠ 0)
    (exn : xn = √(1 + nu) / (1 + √(1 + nu))) :
    (1 + nu) / xn ^ 2 = 1 / (1 - xn) ^ 2 := by
  subst exn
  field_simp
  rw [Real.sq_sqrt (by positivity)]
  ring

/-- The ratio of rs = 10 − 4√6 to the sulfide response rx = 2x(1 − x)/(3 − x) equals 1 + (x − xs)²/(x(1 − x)), where xs = 3 − √6. -/
theorem ratio_of_peak_response_to_response (x rs rx xs : ℝ) (hx : 0 < x) (hne : 3 - x ≠ 0) (hne1 : rx ≠ 0) (hne2 : x * (1 - x) ≠ 0)
    (ers : rs = 10 - 4 * √6) (erx : rx = 2 * x * (1 - x) / (3 - x)) (exs : xs = 3 - √6) :
    rs / rx = 1 + (x - xs) ^ 2 / (x * (1 - x)) := by
  subst exs erx ers
  grind

end OptimumConversionInTheIodineTransport
